import Mathlib

/-!
# Empty Site Pairs in a Layer of Interacting Carbon Atoms

Carbon atoms on Rh(100) occupy a square lattice of adsorption sites, at most one per site. The layer is homogeneous and in equilibrium at temperature T, and nearest-neighbour correlations are treated in the quasi-chemical approximation. O₂ dissociates only on two adjacent empty sites, with a rate constant that does not depend on the surrounding sites.

The carbon coverage is t, with 0 < t < 1. The ratio y = w/(kT) contains the energy w of a nearest-neighbour carbon pair relative to two separated carbon atoms, positive for repulsion. The abbreviation B stands for √(1 − 4t(1 − t)(1 − exp(−y))). For a given pair of adjacent sites, X is the probability that the first holds carbon and the second is empty, and P is the probability that both are empty. P is also the dissociation rate divided by that on the clean surface.
-/

open Real

namespace EmptySitePairsInALayer

/-- At zero interaction energy (y = 0), the quasi-chemical expression for the probability of an empty pair equals (1 − t)², the value for randomly placed carbon. -/
theorem empty_pair_probability_eq_random_of_no_interaction (t : ℝ) (ht : 0 < t) (hne : 1 + √(1 - 4 * t * (1 - t) * (1 - exp (-0))) ≠ 0) :
    1 - t - 2 * t * (1 - t) / (1 + √(1 - 4 * t * (1 - t) * (1 - exp (-0)))) = (1 - t) ^ 2 := by
  simp
  ring

/-- The quasi-chemical probability P of an empty pair equals the value (1 − t)² for randomly placed carbon minus the correlation term t(1 − t)(1 − B)/(1 + B). -/
theorem empty_pair_probability_eq_random_sub_correlation (t y B X P : ℝ) (ht : 0 < t) (hne : 1 + B ≠ 0)
    (eB : B = √(1 - 4 * t * (1 - t) * (1 - exp (-y)))) (eX : X = 2 * t * (1 - t) / (1 + B))
    (eP : P = 1 - t - X) :
    P = (1 - t) ^ 2 - t * (1 - t) * (1 - B) / (1 + B) := by
  subst eP eX eB
  field_simp
  ring

end EmptySitePairsInALayer
